import Mathlib

/-!
# Induced codeposition of a metal through an adsorbed intermediate

A metal M is deposited only through an adsorbed intermediate formed with a complex of a second metal. M diffuses through a stagnant layer of thickness dl with diffusivity Df, from bulk concentration cb to concentration c at the electrode. It adsorbs irreversibly at the rate ka·c·(1 − th), where th is the fraction of sites occupied, and the intermediate is reduced at the rate kr·th. All rates are molar, per electrode area.

At steady state all three steps run at the rate v, so c = cb − v·dl/Df and th = v/kr. The ceilings of the steps are vA = ka·cb for adsorption, vL = Df·cb/dl for transport and vR = kr for reduction. S is the sum of their reciprocals, and v obeys v²/(vL·vR) − S·v + 1 = 0. Away from steady state, the concentration profile is taken to adjust at once to th.
-/

open Real

namespace InducedCodepositionOfAMetalThrough

/-- The adsorption rate, with electrode concentration and coverage expressed through the deposition rate v, minus v itself equals a quadratic polynomial in v. -/
theorem adsorption_rate_sub_rate_eq_quadratic (ka dl Df kr cb v : ℝ) (hka : 0 < ka) (hdl : 0 < dl) (hDf : 0 < Df) (hkr : 0 < kr)
    (hcb : 0 < cb) (hv : 0 < v) :
    ka * (cb - v * dl / Df) * (1 - v / kr) - v = ka * dl / (Df * kr) * v ^ 2 - (1 + ka * dl / Df + ka * cb / kr) * v + ka * cb := by
  ring

/-- The discriminant of the quadratic equation for the steady rate equals the squared difference of the reciprocal transport and reduction ceilings plus two terms that contain the adsorption ceiling. -/
theorem rate_discriminant_eq_sum_of_ceiling_terms (vA vL vR S : ℝ) (hvA : 0 < vA) (hvL : 0 < vL) (hvR : 0 < vR)
    (eS : S = 1 / vA + 1 / vL + 1 / vR) :
    S ^ 2 - 4 / (vL * vR) = (1 / vL - 1 / vR) ^ 2 + 2 / vA * (1 / vL + 1 / vR) + 1 / vA ^ 2 := by
  subst eS
  ring

/-- This is the derivative, with respect to the coverage th, of the adsorption rate minus the reduction rate, with the adsorption rate limited by transport through the layer. -/
theorem deriv_adsorption_sub_reduction_wrt_coverage (vA vL vR th : ℝ) (hvA : 0 < vA) (hvL : 0 < vL) (hvR : 0 < vR) (hth : 0 < th)
    (hne : 1 + vA / vL * (1 - th) ≠ 0) (hne1 : (1 + vA / vL * (1 - th)) ^ 2 ≠ 0) :
    deriv (fun th ↦ vA * (1 - th) / (1 + vA / vL * (1 - th)) - vR * th) th = (-vA) / (1 + vA / vL * (1 - th)) ^ 2 - vR := by
  have hder : HasDerivAt (fun th ↦ vA * (1 - th) / (1 + vA / vL * (1 - th)) - vR * th) _ th :=
    ((((hasDerivAt_id' _).const_sub 1).const_mul vA).fun_div ((((hasDerivAt_id' _).const_sub 1).const_mul (vA / vL)).const_add 1) hne).fun_sub ((hasDerivAt_id' _).const_mul vR)
  rw [hder.deriv]
  ring

end InducedCodepositionOfAMetalThrough
